import Mathlib

/-!
# Frozen correlation length and vortex density in a cooled manganite film

A model hexagonal manganite film cools at a constant rate through its transition temperature T_c. The reduced temperature is ε = (T_c − T)/T_c, and tq is T_c divided by the cooling rate. In a thick film the correlation length is ξ = x0·|ε|^(−v). The relaxation time is t0·(ξ/x0)^z. The phase pattern freezes when the time left before the transition equals the relaxation time, and leh is ln|ε| at that moment in a thick film.

If the frozen length exceeds the film thickness d, the model is ξ = d·exp(2v(y^(−1/2) − 1)) with y = |ε|·(d/x0)^(1/v), and sv is y^(−1/2) at freeze-out. The vortex density n is proportional to the inverse square of the frozen length, and its local exponent is −d ln n/d ln tq.
-/

open Real

namespace FrozenCorrelationLengthAndVortexDensity

/-- At the reduced temperature given by leh = (ln t0 − ln tq)/(1 + z·v), the logarithm of the relaxation time in a thick film equals the logarithm of the time left before the transition. -/
theorem log_relaxation_time_eq_log_time_left (v z t0 tq leh : ℝ) (hv : 0 < v) (hz : 0 < z) (ht0 : 0 < t0) (htq : 0 < tq)
    (eleh : leh = (log t0 - log tq) / (1 + z * v)) :
    log t0 - z * v * leh = leh + log tq := by
  subst eleh
  field_simp
  ring

/-- With this value of leh, the logarithm of the frozen correlation length in a thick film is ln x0 + v·(ln tq − ln t0)/(1 + z·v). -/
theorem log_frozen_length_thick_film (v z t0 tq x0 leh : ℝ) (hv : 0 < v) (hz : 0 < z) (ht0 : 0 < t0) (htq : 0 < tq)
    (hx0 : 0 < x0) (eleh : leh = (log t0 - log tq) / (1 + z * v)) :
    log x0 - v * leh = log x0 + v * (log tq - log t0) / (1 + z * v) := by
  subst eleh
  ring

/-- When the frozen length exceeds the film thickness, the local exponent of the vortex density is twice the ratio of the derivatives of ln(frozen length) and ln tq with respect to sv. This ratio form equals 2·v·sv/(1 + z·v·sv). -/
theorem local_exponent_of_vortex_density (v z sv : ℝ) (hv : 0 < v) (hz : 0 < z) (hsv : 0 < sv)
    (hne : deriv (fun sv ↦ 2 * log sv + 2 * v * z * (sv - 1)) sv ≠ 0) :
    2 * deriv (fun sv ↦ 2 * v * (sv - 1)) sv / deriv (fun sv ↦ 2 * log sv + 2 * v * z * (sv - 1)) sv = 2 * v * sv / (1 + z * v * sv) := by
  have hder1 : HasDerivAt (fun sv ↦ 2 * v * (sv - 1)) _ sv :=
    ((hasDerivAt_id' _).sub_const 1).const_mul (2 * v)
  have hder2 : HasDerivAt (fun sv ↦ 2 * log sv + 2 * v * z * (sv - 1)) _ sv :=
    (((hasDerivAt_id' _).log (by positivity)).const_mul 2).fun_add (((hasDerivAt_id' _).sub_const 1).const_mul (2 * v * z))
  rw [hder1.deriv, hder2.deriv]
  field_simp

/-- The derivative of the local exponent 2·v·sv/(1 + z·v·sv) with respect to sv is 2·v/(1 + z·v·sv)². -/
theorem deriv_local_exponent (v z sv : ℝ) (hv : 0 < v) (hz : 0 < z) (hsv : 0 < sv) :
    deriv (fun sv ↦ 2 * v * sv / (1 + z * v * sv)) sv = 2 * v / (1 + z * v * sv) ^ 2 := by
  have hder : HasDerivAt (fun sv ↦ 2 * v * sv / (1 + z * v * sv)) _ sv :=
    ((hasDerivAt_id' _).const_mul (2 * v)).fun_div (((hasDerivAt_id' _).const_mul (z * v)).const_add 1) (by positivity)
  rw [hder.deriv]
  ring

end FrozenCorrelationLengthAndVortexDensity
